import Mathlib

/-!
# Limit and exponent from the leading form of 1/Z coefficient ratios

The scaled ground-state energy of a two-electron system with charge number Z, such as H⁻, is expanded as W(λ) = Σ Eₙλⁿ, with λ = 1/Z. Assume that the singularity nearest to λ = 0 lies at λ* > 0 and is a power (λ* − λ)^p times a nonvanishing analytic factor, plus an analytic background, with p not 0, 1, 2, … The ratios Eₙ/Eₙ₋₁ then have the leading form s(1 − (p + 1)/n) at large n, with corrections of order 1/n². Here s = 1/λ* is the limit of the ratios and the reciprocal of the radius of convergence, p is the singularity's exponent, and n is the order. The theorems are algebraic identities for this leading form, written rₙ below, with the corrections dropped. They take p > 0, s > 0 and real n > 0 with n ≠ 1.
-/

open Real

namespace LimitAndExponentFromTheLeading

/-- For the leading-form ratios rₙ = s(1 − (p + 1)/n), the intercept n·rₙ − (n − 1)·rₙ₋₁ of the line through two successive ratios, plotted against 1/n, equals s, independently of the exponent p. -/
theorem intercept_of_leading_form_ratios_eq_limit (p s n : ℝ) (hp : 0 < p) (hs : 0 < s) (hn : 0 < n) (hne : n - 1 ≠ 0) :
    n * s * (1 - (p + 1) / n) - (n - 1) * s * (1 - (p + 1) / (n - 1)) = s := by
  field_simp
  ring

/-- For the leading-form ratios rₙ = s(1 − (p + 1)/n), the difference of two successive ratios gives the exponent through n(n − 1)(rₙ − rₙ₋₁)/s = p + 1. -/
theorem scaled_difference_of_leading_form_ratios_eq_exponent_add_one (p s n : ℝ) (hp : 0 < p) (hs : 0 < s) (hn : 0 < n) (hne : n - 1 ≠ 0) :
    n * (n - 1) * (s * (1 - (p + 1) / n) - s * (1 - (p + 1) / (n - 1))) / s = p + 1 := by
  field_simp
  ring

end LimitAndExponentFromTheLeading
